import Mathlib

/-!
# Coefficient of the vibrational-quantum correction to adsorbate damping for a Lorentzian resonance

An adsorbate's harmonic vibration, with quantum w = ħΩ, decays by exciting independent electrons in a metal. The adsorbate orbital's energy is linear in the displacement, and its coupling to the metal is constant. The Persson–Persson golden-rule rate γ₀ assumes that the orbital's projected density of states is flat near the Fermi level. Take instead a Lorentzian resonance with half-width at half-maximum Δ, centred at energy ε_a from the Fermi level and smooth on the scales w and kT. To second order, the decay rate γ obeys γ/γ₀ ≈ 1 + C(q)(w/Δ)² + a thermal term, where

q = ε_a²/Δ², C(q) = 2(2q − 1)/(3(1 + q)²).

This expansion is taken as given. The theorems are algebraic identities comparing C(q) with 2/9 and −2/3. They assume q > 0, a resonance centred away from the Fermi level.
-/

open Real

namespace CoefficientOfTheVibrationalQuantumCorrection

/-- For q > 0, the coefficient C(q) of (w/Δ)² in the relative decay rate equals 2/9 minus 2(q − 2)²/(9(1 + q)²). -/
theorem correction_coefficient_eq_two_ninths_sub_square (q : ℝ) (hq : 0 < q) :
    2 * (2 * q - 1) / (3 * (1 + q) ^ 2) = 2 / 9 - 2 * (q - 2) ^ 2 / (9 * (1 + q) ^ 2) := by
  field_simp
  ring

/-- For q > 0, the coefficient C(q) exceeds −2/3 by 2(q² + 4q)/(3(1 + q)²). -/
theorem correction_coefficient_excess_over_neg_two_thirds (q : ℝ) (hq : 0 < q) :
    2 * (2 * q - 1) / (3 * (1 + q) ^ 2) + 2 / 3 = 2 * (q ^ 2 + 4 * q) / (3 * (1 + q) ^ 2) := by
  field_simp
  ring

end CoefficientOfTheVibrationalQuantumCorrection
